import Mathlib

/-!
# Heat flow through the melt layer in explosive crystallisation

A steady planar melt layer crosses an amorphous film without heat loss. In its frame, crystal fills x<0, liquid 0<x<w and amorphous solid x>w; material flows towards −x with molar flux jf. Both solids have molar heat capacity cs, the liquid cl; kc and kl are the thermal conductivities of crystal and liquid; all are constant. Ts is the preheat temperature, Hs the molar enthalpy of amorphous solid minus crystal at equal temperature, and Tfs = Ts + Hs/cs the final crystal temperature. Lx is the molar enthalpy of liquid minus crystal at Tfs. Tliq and Tcr are temperature profiles for liquid and crystal, B an integration constant, and ell = kl/(jf·cl) the decay length of the liquid's profile. Tms is the temperature at the melting interface x=w, and Lm the molar enthalpy of liquid minus amorphous solid at Tms.
-/

open Real

namespace HeatFlowThroughTheMeltLayer

/-- The function Tcr = Tfs + B·exp(−jf·cs·x/kc), taken here with B > 0 and at x > 0, satisfies kc·dTcr/dx = −jf·cs·(Tcr − Tfs), an equation of the form of the crystal's energy flux equation. -/
theorem exponential_profile_satisfies_crystal_flux_equation (x jf kc cs Hs Ts B Tfs Tcr : ℝ) (hx : 0 < x) (hjf : 0 < jf) (hkc : 0 < kc)
    (hcs : 0 < cs) (hHs : 0 < Hs) (hTs : 0 < Ts) (hB : 0 < B) (eTfs : Tfs = Ts + Hs / cs)
    (eTcr : Tcr = Tfs + B * exp ((-jf) * cs * x / kc)) :
    kc * deriv (fun x ↦ Ts + Hs / cs + B * exp ((-jf) * cs * x / kc)) x = (-jf) * cs * (Tcr - Tfs) := by
  subst eTcr eTfs
  have hder : HasDerivAt (fun x ↦ Ts + Hs / cs + B * exp ((-jf) * cs * x / kc)) _ x :=
    ((((hasDerivAt_id' _).const_mul ((-jf) * cs)).div_const kc).exp.const_mul B).const_add (Ts + Hs / cs)
  rw [hder.deriv]
  field_simp
  ring

/-- For x > 0, the profile Tliq = Tfs − (Lx/cl)·(1 − exp(−x/ell)) satisfies the liquid's energy flux equation kl·dTliq/dx = −jf·(Lx + cl·(Tliq − Tfs)). -/
theorem liquid_profile_satisfies_liquid_flux_equation (x jf kl cs cl Lx Hs Ts Tfs ell Tliq : ℝ) (hx : 0 < x) (hjf : 0 < jf) (hkl : 0 < kl)
    (hcs : 0 < cs) (hcl : 0 < cl) (hLx : 0 < Lx) (hHs : 0 < Hs) (hTs : 0 < Ts)
    (eTfs : Tfs = Ts + Hs / cs) (eell : ell = kl / (jf * cl))
    (eTliq : Tliq = Tfs - Lx / cl * (1 - exp ((-x) / ell))) :
    kl * deriv (fun x ↦ Ts + Hs / cs - Lx / cl * (1 - exp ((-x) / (kl / (jf * cl))))) x = (-jf) * (Lx + cl * (Tliq - Tfs)) := by
  subst eTliq eell eTfs
  have hder : HasDerivAt (fun x ↦ Ts + Hs / cs - Lx / cl * (1 - exp ((-x) / (kl / (jf * cl))))) _ x :=
    ((((hasDerivAt_id' _).fun_neg.div_const (kl / (jf * cl))).exp.const_sub 1).const_mul (Lx / cl)).const_sub (Ts + Hs / cs)
  rw [hder.deriv]
  field_simp
  ring

/-- Let Tfs = Ts + Hs/cs, let Tms be the value of the liquid profile at x = w, and let Lm = Lx − Hs − (cl − cs)·(Tfs − Tms). Then the heat flux arriving through the liquid, jf·(Lx − cl·(Tfs − Tms)), equals the flux jf·Lm that melts the amorphous solid plus the flux jf·cs·(Tms − Ts) that warms it from Ts to Tms. -/
theorem heat_balance_at_melting_interface (w jf kl cs cl Lx Hs Ts Tfs Tms Lm : ℝ) (hw : 0 < w) (hjf : 0 < jf) (hkl : 0 < kl)
    (hcs : 0 < cs) (hcl : 0 < cl) (hLx : 0 < Lx) (hHs : 0 < Hs) (hTs : 0 < Ts)
    (eTfs : Tfs = Ts + Hs / cs)
    (eTms : Tms = Ts + Hs / cs - Lx / cl * (1 - exp ((-w) / (kl / (jf * cl)))))
    (eLm : Lm = Lx - Hs - (cl - cs) * (Tfs - Tms)) :
    jf * (Lx - cl * (Tfs - Tms)) = jf * Lm + jf * cs * (Tms - Ts) := by
  subst eLm eTms eTfs
  field_simp
  ring

end HeatFlowThroughTheMeltLayer
